import Mathlib

/-!
# Stationary point of the acid generator's share in electron energy loss

An electron of kinetic energy E slows down continuously in a resist film that contains acid-generator molecules. The model assumes an event cross-section proportional to (E − E_th)/E² above the threshold E_th, and a total stopping power proportional to E/(E + J)², which peaks at E = J. If each event costs the minimum energy E_th, the fraction of the electron's energy loss that goes into generator events is a constant, energy-independent factor times (1 − y)(1 + kk·y)². This product is called the reduced loss fraction here. In it, y = E_th/E is the threshold energy divided by the electron energy, and kk = J/E_th is the energy of the stopping-power peak divided by the threshold energy.
-/

open Real

namespace StationaryPointOfTheAcidGenerator

/-- The derivative of the reduced loss fraction (1 − y)(1 + kk·y)² with respect to y is zero at y = (2kk − 1)/(3kk). -/
theorem deriv_reduced_loss_fraction_eq_zero (kk : ℝ) (hkk : 0 < kk) :
    deriv (fun y ↦ (1 - y) * (1 + kk * y) ^ 2) ((2 * kk - 1) / (3 * kk)) = 0 := by
  have hder : HasDerivAt (fun y ↦ (1 - y) * (1 + kk * y) ^ 2) _ ((2 * kk - 1) / (3 * kk)) :=
    ((hasDerivAt_id' _).const_sub 1).fun_mul ((((hasDerivAt_id' _).const_mul kk).const_add 1).fun_pow 2)
  rw [hder.deriv]
  field_simp
  ring

/-- At y = (2kk − 1)/(3kk), the reduced loss fraction (1 − y)(1 + kk·y)² equals 4(kk + 1)³/(27kk). -/
theorem reduced_loss_fraction_at_stationary_point (kk : ℝ) (hkk : 0 < kk) :
    (1 - (2 * kk - 1) / (3 * kk)) * (1 + kk * ((2 * kk - 1) / (3 * kk))) ^ 2 = 4 * (kk + 1) ^ 3 / (27 * kk) := by
  field_simp
  ring

end StationaryPointOfTheAcidGenerator
